import Mathlib

/-!
# Corner pressures and width of the donor plateau with degenerate electrons

A solid MX with singly ionized donors at concentration Ds is in equilibrium with ideal X₂ gas at pressure p and fixed temperature. Holes are omitted. Conduction electrons (concentration n) and dilute, doubly charged metal and nonmetal vacancies (concentrations v_M, v_X) obey neutrality, n + 2v_M = Ds + 2v_X, Schottky equilibrium, v_M·v_X = KS, and gas exchange, v_X·(γn)²·√p = KR. The constants KS and KR depend on temperature alone. The electron activity coefficient γ(n) accounts for degeneracy: g = γ(Ds), ga = γ(2Ds), gb = γ(Ds/2). All these quantities are positive.

For Ds² ≫ 4KS there is a plateau n = Ds. Its corners p_low and p_high are where the limiting branches n = 2v_X and 2v_M = Ds meet it. The vacancy concentrations inserted at n = 2Ds and n = Ds/2 are approximations for this regime, taken as given.
-/

open Real

namespace CornerPressuresAndWidthOfThe

/-- At n = Ds and √p_low = 2KR/(g²Ds³), the nonmetal vacancy concentration given by gas exchange satisfies 2v_X = Ds, the condition for the low-pressure corner. -/
theorem low_corner_pressure_meets_low_pressure_branch (Ds KR g : ℝ) (hDs : 0 < Ds) (hKR : 0 < KR) (hg : 0 < g) :
    2 * KR / ((g * Ds) ^ 2 * (2 * KR / (g ^ 2 * Ds ^ 3))) = Ds := by
  field_simp

/-- At n = Ds and √p_high = KR/(2g²·KS·Ds), the metal vacancy concentration given by gas exchange and Schottky equilibrium satisfies 2v_M = Ds, the condition for the high-pressure corner. -/
theorem high_corner_pressure_meets_compensation_branch (Ds KS KR g : ℝ) (hDs : 0 < Ds) (hKS : 0 < KS) (hKR : 0 < KR) (hg : 0 < g) :
    2 * KS * (g * Ds) ^ 2 * (KR / (2 * g ^ 2 * KS * Ds)) / KR = Ds := by
  field_simp

/-- The ratio of the corner pressures is p_high/p_low = Ds⁴/(16KS²), which contains neither the activity coefficient g nor KR. -/
theorem corner_pressure_ratio_independent_of_activity_coefficient (Ds KS KR g : ℝ) (hDs : 0 < Ds) (hKS : 0 < KS) (hKR : 0 < KR) (hg : 0 < g) :
    (KR / (2 * g ^ 2 * KS * Ds)) ^ 2 / (2 * KR / (g ^ 2 * Ds ^ 3)) ^ 2 = Ds ^ 4 / (16 * KS ^ 2) := by
  field_simp
  ring

/-- With n = 2Ds and v_X = Ds/2, the pressure KR²/(ga⁴·n⁴·v_X²) equals (p_low/16)·(g/ga)⁴. -/
theorem pressure_at_twice_donor_concentration (Ds KR g ga : ℝ) (hDs : 0 < Ds) (hKR : 0 < KR) (hg : 0 < g) (hga : 0 < ga) :
    KR ^ 2 / (ga ^ 4 * (2 * Ds) ^ 4 * (Ds / 2) ^ 2) = (2 * KR / (g ^ 2 * Ds ^ 3)) ^ 2 / 16 * (g / ga) ^ 4 := by
  field_simp
  ring

/-- With n = Ds/2 and v_X = 4KS/Ds, the pressure KR²/(gb⁴·n⁴·v_X²) equals 4·p_high·(g/gb)⁴. -/
theorem pressure_at_half_donor_concentration (Ds KS KR g gb : ℝ) (hDs : 0 < Ds) (hKS : 0 < KS) (hKR : 0 < KR) (hg : 0 < g)
    (hgb : 0 < gb) :
    KR ^ 2 / (gb ^ 4 * (Ds / 2) ^ 4 * (4 * KS / Ds) ^ 2) = 4 * (KR / (2 * g ^ 2 * KS * Ds)) ^ 2 * (g / gb) ^ 4 := by
  field_simp
  ring

end CornerPressuresAndWidthOfThe
